import Mathlib

/-!
# Sputtering by a linear collision cascade: ion stopping and atoms crossing a planar surface barrier

An ion of mass m1 and energy en strikes a target of resting atoms of mass m2. Collisions are classical and elastic, with ion–atom potential kk/r² at separation r. The head-on distance of closest approach b satisfies b² = kk/E_c, where E_c = m2·en/(m1 + m2); the largest energy transfer is T_max = 4·m1·m2·en/(m1 + m2)². The nuclear stopping cross section is proportional to b²·T_max.

Cascade atoms move isotropically, with flux proportional to 1/W² at energy W. An escaping atom loses the barrier height u0 from its motion along the surface normal and keeps its parallel momentum. Outside, its energy is y = W − u0, and x is the cosine of its angle to the outward normal; the corresponding cosine inside is μ = √((y·x² + u0)/(y + u0)). The energy spectrum of ejected atoms is proportional to y/(y + u0)³.
-/

open Real

namespace SputteringByALinearCollisionCascade

/-- For positive masses, potential strength and ion energy, the squared head-on distance of closest approach times the largest energy transfer equals 4·kk·m1/(m1 + m2), which does not depend on the ion energy. -/
theorem closest_approach_sq_mul_max_transfer_independent_of_energy (m1 m2 kk en : ℝ) (hm1 : 0 < m1) (hm2 : 0 < m2) (hkk : 0 < kk) (hen : 0 < en) :
    kk / (m2 * en / (m1 + m2)) * 4 * m1 * m2 * en / (m1 + m2) ^ 2 = 4 * kk * m1 / (m1 + m2) := by
  field_simp

/-- For positive x, y and u0, the direction cosine μ inside the target and the direction cosine x outside satisfy μ·dμ/dx = y·x/(y + u0), the derivative being taken at fixed energy y and barrier height u0. -/
theorem inner_cosine_mul_deriv_wrt_outer_cosine (x y u0 : ℝ) (hx : 0 < x) (hy : 0 < y) (hu0 : 0 < u0) :
    √((y * x ^ 2 + u0) / (y + u0)) * deriv (fun x ↦ √((y * x ^ 2 + u0) / (y + u0))) x = y * x / (y + u0) := by
  have hder : HasDerivAt (fun x ↦ √((y * x ^ 2 + u0) / (y + u0))) _ x :=
    (((((hasDerivAt_id' _).fun_pow 2).const_mul y).add_const u0).div_const (y + u0)).sqrt (by positivity)
  rw [hder.deriv]
  field_simp
  ring

/-- For positive ejection energy y and barrier height u0, the derivative of the spectral shape y/(y + u0)³ with respect to y is (u0 − 2y)/(y + u0)⁴. -/
theorem deriv_ejected_energy_spectrum_shape (y u0 : ℝ) (hy : 0 < y) (hu0 : 0 < u0) :
    deriv (fun y ↦ y / (y + u0) ^ 3) y = (u0 - 2 * y) / (y + u0) ^ 4 := by
  have hder : HasDerivAt (fun y ↦ y / (y + u0) ^ 3) _ y :=
    (hasDerivAt_id' _).fun_div (((hasDerivAt_id' _).add_const u0).fun_pow 3) (by positivity)
  rw [hder.deriv]
  field_simp
  ring

end SputteringByALinearCollisionCascade
